import Mathlib

/-!
# Cooling of a liquefied-gas cylinder during vapour withdrawal and idle periods

A rigid cylinder holds a pure liquid and its saturated vapour at one temperature. The liquid's molar volume is vl, the vapour's is vl + dv, and dn moles of vapour are withdrawn.

The cooling θ is the ambient temperature minus the cylinder temperature. Ambient temperature, heat capacity C, molar latent heat L and thermal conductance G to the surroundings are constant, and liquid remains throughout. Neglecting the liquid's molar volume against the vapour's, the heat balance is tau·dθ/dt = A − θ during withdrawal at constant molar rate ṅ, and tau·dθ/dt = −θ during idle. Here tau = C/G is the time constant, A = Lṅ/G is the steady cooling under uninterrupted flow, t is the time since the phase began, and ths is the cooling at its start. All variables in the theorems are taken positive.
-/

open Real

namespace CoolingOfALiquefiedGasCylinder

/-- For dn moles withdrawn at fixed temperature, the evaporated amount dn_e = dn·(vl + dv)/dv satisfies the fixed-volume condition (vl + dv)·(dn_e − dn) = vl·dn_e. -/
theorem evaporated_amount_satisfies_volume_balance (vl dv dn : ℝ) (hvl : 0 < vl) (hdv : 0 < dv) (hdn : 0 < dn) :
    (vl + dv) * (dn * (vl + dv) / dv - dn) = vl * dn * (vl + dv) / dv := by
  field_simp
  ring

/-- The cooling θ(t) = A − (A − ths)·exp(−t/tau) satisfies the heat balance during withdrawal, tau·dθ/dt = A − θ. -/
theorem flow_cooling_satisfies_heat_balance (t tau A ths : ℝ) (ht : 0 < t) (htau : 0 < tau) (hA : 0 < A) (hths : 0 < ths) :
    tau * deriv (fun t ↦ A - (A - ths) * exp ((-t) / tau)) t = A - (A - (A - ths) * exp ((-t) / tau)) := by
  have hder : HasDerivAt (fun t ↦ A - (A - ths) * exp ((-t) / tau)) _ t :=
    (((hasDerivAt_id' _).fun_neg.div_const tau).exp.const_mul (A - ths)).const_sub A
  rw [hder.deriv]
  field_simp
  ring

/-- The exponentially decaying cooling θ(t) = ths·exp(−t/tau) satisfies the heat balance during idle, tau·dθ/dt = −θ. -/
theorem idle_cooling_satisfies_heat_balance (t tau ths : ℝ) (ht : 0 < t) (htau : 0 < tau) (hths : 0 < ths) :
    tau * deriv (fun t ↦ ths * exp ((-t) / tau)) t = (-ths) * exp ((-t) / tau) := by
  have hder : HasDerivAt (fun t ↦ ths * exp ((-t) / tau)) _ t :=
    ((hasDerivAt_id' _).fun_neg.div_const tau).exp.const_mul ths
  rw [hder.deriv]
  field_simp

end CoolingOfALiquefiedGasCylinder
